import Mathlib

/-!
# Force-referred noise of a microphone diaphragm: frequency and damping dependence

A microphone diaphragm is modelled as one linear mode with mass ms, stiffness ks and damping b, driven at angular frequency w. Its thermal force noise has the one-sided spectrum S_F = 4·kT·b, where kT is Boltzmann's constant times temperature. A readout without back-action adds uncorrelated white displacement noise of spectrum Sns. The force-referred noise, unchanged by stable, noiseless linear feedback, is taken as given:

S = Sns·(ks − ms·w²)² + 4·kT·b + Sns·w²·b².

Its terms are the damping-independent readout term, the thermal term and the damping-dependent readout term. With ω₀ = √(ks/ms), u = w/ω₀ is the reduced frequency and q = ms·ω₀/b the quality factor. Then S/S_F = 1 + ε·Dq, where ε = ks²·Sns/S_F and Dq = (1 − u²)² + u²/q² is the inverse squared magnitude of the susceptibility normalised to its static value. The coefficient aq is 1 − 1/(2q²).
-/

open Real

namespace ForceReferredNoiseOfAMicrophone

/-- The normalised inverse squared response Dq = (1 − u²)² + u²/q² equals 1 − 2·aq·u² + u⁴, with aq = 1 − 1/(2q²). -/
theorem inverse_squared_response_as_quadratic_in_u_squared (u q Dq aq : ℝ) (hu : 0 < u) (hq : 0 < q) (eDq : Dq = (1 - u ^ 2) ^ 2 + u ^ 2 / q ^ 2)
    (eaq : aq = 1 - 1 / (2 * q ^ 2)) :
    Dq = 1 - 2 * aq * u ^ 2 + u ^ 4 := by
  subst eaq eDq
  ring

/-- At the damping b = Sns·(ks − ms·w²)²/(4·kT), the thermal term 4·kT·b equals the damping-independent readout term Sns·(ks − ms·w²)². -/
theorem thermal_term_equals_damping_independent_readout_term_at_crossover (ms ks w Sns kT : ℝ) (hms : 0 < ms) (hks : 0 < ks) (hw : 0 < w) (hSns : 0 < Sns)
    (hkT : 0 < kT) :
    4 * kT * (Sns * (ks - ms * w ^ 2) ^ 2 / (4 * kT)) - Sns * (ks - ms * w ^ 2) ^ 2 = 0 := by
  field_simp
  ring

/-- At the damping b = 4·kT/(Sns·w²), the ratio of the damping-dependent readout term Sns·w²·b² to the thermal term 4·kT·b is 1. -/
theorem damping_dependent_readout_term_equals_thermal_term_at_crossover (w Sns kT : ℝ) (hw : 0 < w) (hSns : 0 < Sns) (hkT : 0 < kT) :
    Sns * w ^ 2 * (4 * kT / (Sns * w ^ 2)) ^ 2 / (4 * kT * (4 * kT / (Sns * w ^ 2))) = 1 := by
  field_simp

end ForceReferredNoiseOfAMicrophone
